import Mathlib

/-!
# Growth of a silver filament at constant compliance current: two derivatives

A silver filament in an electrochemical metallisation cell is modelled as an ohmic cylinder of radius y, fixed length L and resistivity ρ, thickening while it carries the constant compliance current I_c. Its voltage is V = I_c·ρL/(πy²). With dissolution neglected, Butler–Volmer kinetics give the radial growth speed vv·exp(V/V₀), where vv is a constant speed prefactor and V₀ a constant voltage scale. The length aa = √(I_c·ρL/(πV₀)) is the radius at which V would equal V₀, so the reduced voltage is x = V/V₀ = aa²/y². The ionic current through the side wall, neglected in the current balance, is less than 2π·aa·L·j₀·exp(x)/√x, where j₀ is the exchange current density. The first theorem differentiates with respect to the radius y, the second with respect to the reduced voltage x.
-/

open Real

namespace GrowthOfASilverFilamentAt

/-- For positive y, aa and vv, the derivative of the growth speed vv·exp(aa²/y²) with respect to the radius y, divided by that speed, equals −2/y times the reduced voltage aa²/y². -/
theorem log_derivative_of_growth_speed_wrt_radius (y aa vv : ℝ) (hy : 0 < y) (haa : 0 < aa) (hvv : 0 < vv) :
    deriv (fun y ↦ vv * exp (aa ^ 2 / y ^ 2)) y / (vv * exp (aa ^ 2 / y ^ 2)) = (-2) * (aa ^ 2 / y ^ 2) / y := by
  have hder : HasDerivAt (fun y ↦ vv * exp (aa ^ 2 / y ^ 2)) _ y :=
    ((hasDerivAt_const _ (aa ^ 2)).fun_div ((hasDerivAt_id' _).fun_pow 2) (by positivity)).exp.const_mul vv
  rw [hder.deriv]
  field_simp
  ring

/-- For a positive reduced voltage x, the factor exp(x)/√x in the bound on the ionic current has the derivative (x − 1/2)·exp(x)/(√x)³ with respect to x. -/
theorem derivative_of_ionic_current_bound_factor_wrt_reduced_voltage (x : ℝ) (hx : 0 < x) :
    deriv (fun x ↦ exp x / √x) x = (x - 1 / 2) * (1 / (√x) ^ 3) * exp x := by
  have hder : HasDerivAt (fun x ↦ exp x / √x) _ x :=
    (hasDerivAt_id' _).exp.fun_div ((hasDerivAt_id' _).sqrt (by positivity)) (by positivity)
  rw [hder.deriv]
  field_simp
  rw [Real.sq_sqrt (by positivity)]
  ring

end GrowthOfASilverFilamentAt
